import Mathlib

/-!
# One electron and two point charges: charge scaling and prolate spheroidal coordinates

One electron is bound by two fixed nuclei with positive charges Z1 and Z2, lying on the z axis at −L/2 and +L/2, so L is the internuclear distance. Atomic units are used. The total energy Uc is the electronic energy Ec plus the nuclear repulsion Z1·Z2/L. Scaling by s > 0 multiplies both charges by s and divides L by s. The electronic energy has the form ε(Z1·L, Z2·L)/L². Here Ec is an example function of this form, with ε(g₁, g₂) = −(g₁ + 2g₂)²/(1 + g₁g₂), and not the actual eigenvalue.

The electron at (x, y, z) has the distances ra and rb from the nuclei at −L/2 and +L/2, respectively. Its prolate spheroidal coordinates are xiC = (ra + rb)/L and etaC = (ra − rb)/L.
-/

open Real

namespace OneElectronAndTwoPointCharges

/-- For the example electronic energy Ec = −(Z1·L + 2·Z2·L)²/(L²(1 + Z1·Z2·L²)), multiplying both charges by s and dividing the distance by s turns the total energy Uc into s²·Uc + s²(s − 1)·Z1·Z2/L. -/
theorem total_energy_scaling_for_example_electronic_energy (s L Z1 Z2 Ec Uc : ℝ) (hs : 0 < s) (hL : 0 < L) (hZ1 : 0 < Z1) (hZ2 : 0 < Z2)
    (eEc : Ec = (-(Z1 * L + 2 * Z2 * L) ^ 2) / (L ^ 2 * (1 + Z1 * Z2 * L ^ 2)))
    (eUc : Uc = Ec + Z1 * Z2 / L) :
    (-(s * Z1 * (L / s) + 2 * (s * Z2) * (L / s)) ^ 2) / ((L / s) ^ 2 * (1 + s * Z1 * (s * Z2) * (L / s) ^ 2)) + s * Z1 * (s * Z2) / (L / s) = s ^ 2 * Uc + s ^ 2 * (s - 1) * Z1 * Z2 / L := by
  subst eUc eEc
  field_simp
  ring

/-- At a point with x, y, z > 0 where rb and L(xiC² − etaC²) are nonzero, the sum of the inverse distances to the two nuclei is 1/ra + 1/rb = 4·xiC/(L(xiC² − etaC²)). -/
theorem sum_of_inverse_distances_in_prolate_spheroidal_coordinates (x y z L ra rb etaC xiC : ℝ) (hx : 0 < x) (hy : 0 < y) (hz : 0 < z) (hL : 0 < L)
    (hne : rb ≠ 0) (hne1 : L * (xiC ^ 2 - etaC ^ 2) ≠ 0)
    (era : ra = √(x ^ 2 + y ^ 2 + (z + L / 2) ^ 2))
    (erb : rb = √(x ^ 2 + y ^ 2 + (z - L / 2) ^ 2)) (eetaC : etaC = (ra - rb) / L)
    (exiC : xiC = (ra + rb) / L) :
    1 / ra + 1 / rb = 4 * xiC / (L * (xiC ^ 2 - etaC ^ 2)) := by
  subst exiC eetaC erb era
  grind

end OneElectronAndTwoPointCharges
